import Mathlib

/-!
# Thermophoretic drift of a small sphere in a dilute gas

A sphere of radius aa, much smaller than the mean free path, drifts slowly through a dilute gas at rest with uniform pressure and a weak temperature gradient. A fraction al of the arriving molecules is re-emitted diffusely at the gas temperature, the rest reflected specularly.

The gas has molecular mass mm, number density nn, temperature tt, viscosity mus, thermal speed sv = √(2·ksym·tt/mm) and mean speed cb; ksym is Boltzmann's constant. The translational thermal conductivity kapsym is taken from the first Chapman–Enskog approximation. gg is the temperature derivative along the direction of increasing temperature, and Fsym is the thermophoretic force component in that direction. The drag force is −dragsym times the sphere's velocity, so force balance gives the drift velocity Fsym/dragsym. The expressions for Fsym and dragsym are assumed.
-/

open Real

namespace ThermophoreticDriftOfASmallSphere

/-- The contribution of diffuse re-emission to the drag coefficient, written with the thermal speed, equals (4π/3)·aa²·nn·mm·cb·(π·al/8) in terms of the mean speed. -/
theorem diffuse_drag_coefficient_in_mean_speed (sv nn mm aa al cb : ℝ) (hsv : 0 < sv) (hnn : 0 < nn) (hmm : 0 < mm) (haa : 0 < aa)
    (hal : 0 < al) (ecb : cb = 2 * sv / √π) :
    al * mm * √π * sv / 2 * nn / 2 * 4 * π * aa ^ 2 / 3 = 4 * π / 3 * aa ^ 2 * nn * mm * cb * π * al / 8 := by
  subst ecb
  field_simp
  rw [Real.sq_sqrt (by positivity)]
  ring

/-- The ratio of thermophoretic force to drag coefficient is −kapsym·gg/(5p(1 + π·al/8)), where p = nn·ksym·tt is the gas pressure. -/
theorem drift_velocity_from_conductivity_and_pressure (sv nn mm aa al tt mus gg cb ksym kapsym Fsym dragsym : ℝ) (hsv : 0 < sv) (hnn : 0 < nn)
    (hmm : 0 < mm) (haa : 0 < aa) (hal : 0 < al) (htt : 0 < tt) (hmus : 0 < mus)
    (hgg : 0 < gg) (ecb : cb = 2 * sv / √π) (eksym : ksym = mm * sv ^ 2 / (2 * tt))
    (ekapsym : kapsym = 15 * ksym * mus / (4 * mm))
    (eFsym : Fsym = (-32) * aa ^ 2 * kapsym * gg / (15 * cb))
    (edragsym : dragsym = 4 * π / 3 * aa ^ 2 * nn * mm * cb * (1 + π * al / 8)) :
    Fsym / dragsym = (-kapsym) * gg / (5 * nn * ksym * tt * (1 + π * al / 8)) := by
  subst edragsym eFsym ekapsym eksym ecb
  field_simp
  rw [Real.sq_sqrt (by positivity)]
  ring

/-- The same ratio of force to drag coefficient equals −3ν·gg/(4(1 + π·al/8)·tt), where ν = mus/(nn·mm) is the kinematic viscosity. -/
theorem drift_velocity_from_kinematic_viscosity (sv nn mm aa al tt mus gg cb ksym kapsym Fsym dragsym : ℝ) (hsv : 0 < sv) (hnn : 0 < nn)
    (hmm : 0 < mm) (haa : 0 < aa) (hal : 0 < al) (htt : 0 < tt) (hmus : 0 < mus)
    (hgg : 0 < gg) (ecb : cb = 2 * sv / √π) (eksym : ksym = mm * sv ^ 2 / (2 * tt))
    (ekapsym : kapsym = 15 * ksym * mus / (4 * mm))
    (eFsym : Fsym = (-32) * aa ^ 2 * kapsym * gg / (15 * cb))
    (edragsym : dragsym = 4 * π / 3 * aa ^ 2 * nn * mm * cb * (1 + π * al / 8)) :
    Fsym / dragsym = (-3) * mus / (nn * mm) * gg / (4 * (1 + π * al / 8) * tt) := by
  subst edragsym eFsym ekapsym eksym ecb
  field_simp
  rw [Real.sq_sqrt (by positivity)]
  ring

end ThermophoreticDriftOfASmallSphere
